import Mathlib

/-!
# Parabolic oxide growth on silicon nitride

Silicon nitride oxidizes in dry O₂ under a dense, planar SiO₂ layer. O₂ crosses the layer as dissolved molecules, with uniform permeability gam and the same flux at every depth. Each O₂ that arrives forms one SiO₂. The O₂ pressure is pa at the outer surface and lower by dp at the oxide–nitride interface; both are constant in time.

x is the oxide thickness and z the depth below the outer surface. a is the oxide thickness at time zero, tt the elapsed time, and dens the number of SiO₂ formula units per volume of oxide. xa, xb and xc are the first, middle and last of three oxide thickness readings taken at equal time intervals, and sh is the size of a shift in each reading.
-/

open Real

namespace ParabolicOxideGrowthOnSiliconNitride

/-- For the linear O₂ pressure profile pa − dp·z/x, the inward flux, which is minus the permeability times the pressure gradient, equals gam·dp/x. -/
theorem oxygen_flux_of_linear_pressure_profile (x z gam pa dp : ℝ) (hx : 0 < x) (hz : 0 < z) (hgam : 0 < gam) (hpa : 0 < pa)
    (hdp : 0 < dp) :
    (-gam) * deriv (fun z ↦ pa - dp * z / x) z = gam * dp / x := by
  have hder : HasDerivAt (fun z ↦ pa - dp * z / x) _ z :=
    (((hasDerivAt_id' _).const_mul dp).div_const x).const_sub pa
  rw [hder.deriv]
  ring

/-- If the oxide thickness at time tt is √(a² + 2·gam·dp·tt/dens), its growth rate is gam·dp divided by the product of dens and that thickness. -/
theorem growth_rate_of_parabolic_thickness (tt a dens gam dp : ℝ) (htt : 0 < tt) (ha : 0 < a) (hdens : 0 < dens) (hgam : 0 < gam)
    (hdp : 0 < dp) :
    deriv (fun tt ↦ √(a ^ 2 + 2 * gam * dp * tt / dens)) tt = gam * dp / (dens * √(a ^ 2 + 2 * gam * dp * tt / dens)) := by
  have hder : HasDerivAt (fun tt ↦ √(a ^ 2 + 2 * gam * dp * tt / dens)) _ tt :=
    ((((hasDerivAt_id' _).const_mul (2 * gam * dp)).div_const dens).const_add (a ^ 2)).sqrt (by positivity)
  rw [hder.deriv]
  ring

/-- Raising the first and last thickness readings by sh and lowering the middle one by sh changes the combination xc² − 2·xb² + xa² by exactly 2·sh·(xc + 2·xb + xa). -/
theorem change_in_second_difference_of_squared_readings (sh xa xb xc : ℝ) (hsh : 0 < sh) (hxa : 0 < xa) (hxb : 0 < xb) (hxc : 0 < xc) :
    (xc + sh) ^ 2 - 2 * (xb - sh) ^ 2 + (xa + sh) ^ 2 - (xc ^ 2 - 2 * xb ^ 2 + xa ^ 2) = 2 * sh * (xc + 2 * xb + xa) := by
  ring

end ParabolicOxideGrowthOnSiliconNitride
